import Mathlib

/-!
# A periodically driven bead hopping between two optical traps

An overdamped bead with noise strength D hops in the potential U(x) = ΔU(1 − x²/xₘ²)² under a force A·cos(Ωt). Hops are rare, each well stays in local equilibrium, and the tilt is small against the barrier.

Write b = ΔU/D, ε = Axₘ/D, th = Ωt and f = ε·cos(th). The undriven one-way Kramers rate is rr, proportional to b·exp(−b) at fixed D, xₘ and friction; z = Ω/(2·rr). The rates out of the wells at ±xₘ are taken as rr·exp(∓f), and their occupation probabilities are (1 ± mm)/2. To first order in ε, the periodic response is mm = ε·m1. The signal-to-noise ratio is proportional to the squared response amplitude divided by the background spectrum, both at Ω. The displacement from the left minimum, in units of xₘ, is s = x/xₘ + 1.
-/

open Real

namespace APeriodicallyDrivenBeadHoppingBetween

/-- Twice the net probability flux from the left well to the right well, which is the rate of change of the occupation difference mm, equals 2·rr·(sinh f − mm·cosh f). -/
theorem net_hopping_flux_eq_sinh_sub_cosh (rr f mm : ℝ) (hrr : 0 < rr) (hf : 0 < f) :
    2 * (rr * exp f * (1 - mm) / 2 - rr * exp (-f) * (1 + mm) / 2) = 2 * rr * (sinh f - mm * cosh f) := by
  simp only [Real.sinh_eq, Real.cosh_eq, Real.tanh_eq_sinh_div_cosh]
  field_simp
  ring

/-- The function m1 = (cos(th) + z·sin(th))/(1 + z²) satisfies the first-order two-state equation z·dm1/d(th) + m1 = cos(th). -/
theorem linear_response_solves_first_order_equation (z th m1 : ℝ) (hz : 0 < z) (em1 : m1 = (cos th + z * sin th) / (1 + z ^ 2)) :
    z * deriv (fun th ↦ (cos th + z * sin th) / (1 + z ^ 2)) th + m1 = cos th := by
  subst em1
  have hder : HasDerivAt (fun th ↦ (cos th + z * sin th) / (1 + z ^ 2)) _ th :=
    ((hasDerivAt_id' _).cos.fun_add ((hasDerivAt_id' _).sin.const_mul z)).div_const (1 + z ^ 2)
  rw [hder.deriv]
  field_simp
  ring

/-- Take the relative ε² corrections of the amplitude and the background to have the coefficients (z² − 2)/[8(1 + z²)] and (z² − 3)/[4(1 + z²)]. Twice the first minus the second, the corresponding coefficient for the signal-to-noise ratio, equals 1/[4(1 + z²)]. -/
theorem snr_correction_coefficient_from_amplitude_and_background (z : ℝ) (hz : 0 < z) :
    2 * (z ^ 2 - 2) / (8 * (1 + z ^ 2)) - (z ^ 2 - 3) / (4 * (1 + z ^ 2)) = 1 / (4 * (1 + z ^ 2)) := by
  field_simp
  ring

/-- For b > 0, the factor b·exp(−b), which gives the dependence of the Kramers rate on trap depth, has the logarithmic derivative 1/b − 1 with respect to b. -/
theorem log_derivative_of_rate_with_trap_depth (b : ℝ) (hb : 0 < b) :
    deriv (fun b ↦ log (b * exp (-b))) b = 1 / b - 1 := by
  have hder : HasDerivAt (fun b ↦ log (b * exp (-b))) _ b :=
    ((hasDerivAt_id' _).fun_mul (hasDerivAt_id' _).fun_neg.exp).log (by positivity)
  rw [hder.deriv]
  field_simp
  ring

/-- In terms of the scaled displacement s from the left minimum, the scaled potential U/ΔU = (1 − (s − 1)²)² equals 4s² − 4s³ + s⁴. -/
theorem potential_expanded_about_left_minimum (s : ℝ) :
    (1 - (s - 1) ^ 2) ^ 2 = 4 * s ^ 2 - 4 * s ^ 3 + s ^ 4 := by
  ring

end APeriodicallyDrivenBeadHoppingBetween
